import Mathlib

/-!
# Stationary point of the potential of hydrogen in a uniform electric field

A hydrogen atom, with its nucleus a fixed point charge +e at the origin, sits in a uniform electric field of strength F > 0 along +z. Lengths are measured in Bohr radii a₀ and energies in hartrees E_h. The electron's potential energy is then −1/r + g·z, where r is its distance from the nucleus and g = eFa₀/E_h > 0 is the reduced field strength. The theorems concern the downhill half of the field axis, z = −q, where q > 0 is the distance from the nucleus. There the potential energy is −1/q − g·q, the sum of the Coulomb term −1/q and the field term −g·q.
-/

open Real

namespace StationaryPointOfThePotentialOf

/-- On the downhill axis, the derivative of the potential energy −1/q − g·q with respect to the distance q vanishes at q = 1/√g. -/
theorem downhill_potential_stationary_at_inverse_sqrt_field (g : ℝ) (hg : 0 < g) :
    deriv (fun q ↦ (-1) / q - g * q) (1 / √g) = 0 := by
  have hder : HasDerivAt (fun q ↦ (-1) / q - g * q) _ (1 / √g) :=
    ((hasDerivAt_const _ (-1)).fun_div (hasDerivAt_id' _) (by positivity)).fun_sub ((hasDerivAt_id' _).const_mul g)
  rw [hder.deriv]
  grind

/-- At the distance q = 1/√g on the downhill axis, the potential energy −1/q − g·q equals −2√g. -/
theorem downhill_potential_value_at_stationary_point (g : ℝ) (hg : 0 < g) :
    (-1) / (1 / √g) - g * (1 / √g) = (-2) * √g := by
  field_simp
  rw [Real.sq_sqrt (by positivity)]
  ring

end StationaryPointOfThePotentialOf
